import Mathlib

/-!
# Early and late dead-time errors in a half-bridge

A half-bridge feeds a constant load current i0. Each position has constant capacitance c and a diode with constant forward voltage Vf and no stored charge; stray inductance is zero. After the upper channel opens, the node voltage, measured from the negative rail, falls linearly, reaching zero at the ideal dead time t₀ and −Vf a time τ = 2·c·Vf/i0 later. Turning the lower channel on early by d ≤ t₀ releases the heat i0²·d²/(4c); turning it on late by d ≥ τ releases i0·Vf·d − c·Vf². These costs are taken as given. Further, x = d/τ, and timing scatter shifts turn-on by ±s with equal probability, where τ < s ≤ t₀. When the lower channel is modelled as a resistance r, t is the time since turn-on, v0 the node voltage at turn-on and vR the node voltage at t.
-/

open Real

namespace EarlyAndLateDeadTimeErrors

/-- For v0 > 0 and t > 0, the node voltage vR = (v0 + i0·r)·exp(−t/(2rc)) − i0·r satisfies Kirchhoff's current law for a resistive lower channel, 2c·dvR/dt = −i0 − vR/r. -/
theorem exponential_node_voltage_satisfies_current_law (i0 c t r v0 vR : ℝ) (hi0 : 0 < i0) (hc : 0 < c) (ht : 0 < t) (hr : 0 < r) (hv0 : 0 < v0)
    (evR : vR = (v0 + i0 * r) * exp ((-t) / (2 * r * c)) - i0 * r) :
    2 * c * deriv (fun t ↦ (v0 + i0 * r) * exp ((-t) / (2 * r * c)) - i0 * r) t = (-i0) - vR / r := by
  subst evR
  have hder : HasDerivAt (fun t ↦ (v0 + i0 * r) * exp ((-t) / (2 * r * c)) - i0 * r) _ t :=
    (((hasDerivAt_id' _).fun_neg.div_const (2 * r * c)).exp.const_mul (v0 + i0 * r)).sub_const (i0 * r)
  rw [hder.deriv]
  field_simp
  ring

/-- For a timing error of size d, the quadratic early cost exceeds the linear expression for the late cost, which applies for d ≥ τ, by i0²·(d − τ)²/(4c). -/
theorem early_minus_late_cost_eq_square (i0 c Vf d : ℝ) (hi0 : 0 < i0) (hc : 0 < c) (hVf : 0 < Vf) (hd : 0 < d) :
    i0 ^ 2 * d ^ 2 / (4 * c) - (i0 * Vf * d - c * Vf ^ 2) = i0 ^ 2 * (d - 2 * c * Vf / i0) ^ 2 / (4 * c) := by
  field_simp
  ring

/-- The function x²/(2x − 1), which is the ratio of early to late cost for τ ≤ d ≤ t₀, has the derivative 2x(x − 1)/(2x − 1)² with respect to x. -/
theorem derivative_of_early_to_late_cost_ratio (x : ℝ) (hx : 0 < x) (hne : 2 * x - 1 ≠ 0) (hne1 : (2 * x - 1) ^ 2 ≠ 0) :
    deriv (fun x ↦ x ^ 2 / (2 * x - 1)) x = 2 * x * (x - 1) / (2 * x - 1) ^ 2 := by
  have hder : HasDerivAt (fun x ↦ x ^ 2 / (2 * x - 1)) _ x :=
    ((hasDerivAt_id' _).fun_pow 2).fun_div (((hasDerivAt_id' _).const_mul 2).sub_const 1) hne
  rw [hder.deriv]
  ring

/-- With the dead time set to t₀ + s − τ, the mean of the cost c·Vf² of turning on early by τ and the cost of turning on late by 2s − τ equals i0·Vf·s − c·Vf². This is the cost of turning on late by s. -/
theorem mean_cost_at_shifted_set_point_eq_late_cost (i0 c Vf s : ℝ) (hi0 : 0 < i0) (hc : 0 < c) (hVf : 0 < Vf) (hs : 0 < s) :
    (c * Vf ^ 2 + i0 * Vf * (2 * s - 2 * c * Vf / i0) - c * Vf ^ 2) / 2 = i0 * Vf * s - c * Vf ^ 2 := by
  field_simp
  ring

end EarlyAndLateDeadTimeErrors
